import Mathlib

/-!
# Energy of a polar metal–selenium bond in a weak probe field

At the interface between a metal and Se-terminated Si(001), a metal orbital and a selenium orbital form a bond, and two electrons fill the bonding state. Half of the metal level minus the Se level is v > 0, and the coupling matrix element is −w, with w > 0. Without a field, the bonding energy measured from the midpoint of the levels is −q, where q = √(v² + w²).

A uniform probe field f points along the interface normal from the metal to the silicon. Its potential is zero midway between the two sites. The symbol b is the elementary charge times the separation of the sites along the normal. The field changes v to v − f·b/2 and leaves w and b unchanged. Without the two bond electrons, the Se site has the charge zs and the metal site 2 − zs, in units of the elementary charge.
-/

open Real

namespace EnergyOfAPolarMetalSelenium

/-- The derivative of twice the bonding energy with respect to the probe field f, taken at zero field, is b·v/q. -/
theorem deriv_two_electron_bonding_energy_at_zero_field (v w b q : ℝ) (hv : 0 < v) (hw : 0 < w) (hb : 0 < b) (eq : q = √(v ^ 2 + w ^ 2)) :
    deriv (fun f ↦ (-2) * √(w ^ 2 + (v - f * b / 2) ^ 2)) 0 = b * v / q := by
  subst eq
  have hder : HasDerivAt (fun f ↦ (-2) * √(w ^ 2 + (v - f * b / 2) ^ 2)) _ 0 :=
    (((((((hasDerivAt_id' _).mul_const b).div_const 2).const_sub v).fun_pow 2).const_add (w ^ 2)).sqrt (by positivity)).const_mul (-2)
  rw [hder.deriv]
  ring

/-- When the energy of the site charges zs and 2 − zs in the probe field is added to twice the bonding energy, the derivative of the sum with respect to f at zero field is b·(1 + v/q − zs). -/
theorem deriv_bond_energy_with_site_charges_at_zero_field (v w b zs q : ℝ) (hv : 0 < v) (hw : 0 < w) (hb : 0 < b) (hzs : 0 < zs)
    (eq : q = √(v ^ 2 + w ^ 2)) :
    deriv (fun f ↦ (-2) * √(w ^ 2 + (v - f * b / 2) ^ 2) + f * b * (1 - zs)) 0 = b * (1 + v / q - zs) := by
  subst eq
  have hder : HasDerivAt (fun f ↦ (-2) * √(w ^ 2 + (v - f * b / 2) ^ 2) + f * b * (1 - zs)) _ 0 :=
    ((((((((hasDerivAt_id' _).mul_const b).div_const 2).const_sub v).fun_pow 2).const_add (w ^ 2)).sqrt (by positivity)).const_mul (-2)).fun_add (((hasDerivAt_id' _).mul_const b).mul_const (1 - zs))
  rw [hder.deriv]
  ring

end EnergyOfAPolarMetalSelenium
